import Mathlib

/-!
# Wu–Yang potentials of a magnetic monopole

A magnetic monopole of total flux g at the origin has the radial field g/(4πr²) in SI units. The spherical coordinates are the radius r, the polar angle th and the azimuth ph. The field is described by two purely azimuthal vector potentials. The northern one, on space without the half axis th = π, has the azimuthal component AN = g(1 − cos th)/(4πr sin th). The southern one, on space without the half axis th = 0, has AS = −g(1 + cos th)/(4πr sin th). For an azimuthal potential with component A, the radial component of the curl is (1/(r sin th)) ∂(A sin th)/∂th. The azimuthal component of the gradient of a function f is (1/(r sin th)) ∂f/∂ph. The theorems take g, r and the angles to be positive and apply off the z axis, where sin th ≠ 0.
-/

open Real

namespace WuYangPotentialsOfAMagnetic

/-- Off the z axis, the radial component of the curl of the northern potential equals the monopole field g/(4πr²). -/
theorem radial_curl_of_northern_potential_eq_monopole_field (r th g : ℝ) (hr : 0 < r) (hth : 0 < th) (hg : 0 < g) (hne : r * sin th ≠ 0)
    (hne1 : 4 * π * r * sin th ≠ 0) :
    deriv (fun th ↦ sin th * (g * (1 - cos th) / (4 * π * r * sin th))) th / (r * sin th) = g / (4 * π * r ^ 2) := by
  have hder : HasDerivAt (fun th ↦ sin th * (g * (1 - cos th) / (4 * π * r * sin th))) _ th :=
    (hasDerivAt_id' _).sin.fun_mul ((((hasDerivAt_id' _).cos.const_sub 1).const_mul g).fun_div ((hasDerivAt_id' _).sin.const_mul (4 * π * r)) hne1)
  rw [hder.deriv]
  grind

/-- Off the z axis, the radial component of the curl of the southern potential equals the monopole field g/(4πr²). -/
theorem radial_curl_of_southern_potential_eq_monopole_field (r th g : ℝ) (hr : 0 < r) (hth : 0 < th) (hg : 0 < g) (hne : r * sin th ≠ 0)
    (hne1 : 4 * π * r * sin th ≠ 0) :
    deriv (fun th ↦ sin th * ((-g) * (1 + cos th) / (4 * π * r * sin th))) th / (r * sin th) = g / (4 * π * r ^ 2) := by
  have hder : HasDerivAt (fun th ↦ sin th * ((-g) * (1 + cos th) / (4 * π * r * sin th))) _ th :=
    (hasDerivAt_id' _).sin.fun_mul ((((hasDerivAt_id' _).cos.const_add 1).const_mul (-g)).fun_div ((hasDerivAt_id' _).sin.const_mul (4 * π * r)) hne1)
  rw [hder.deriv]
  grind

/-- Off the z axis, the difference AN − AS of the northern and southern potentials equals the azimuthal component of the gradient of g·ph/(2π). -/
theorem potential_difference_eq_azimuthal_gradient (r th ph g AN AS : ℝ) (hr : 0 < r) (hth : 0 < th) (hph : 0 < ph) (hg : 0 < g)
    (hne : 4 * π * r * sin th ≠ 0) (hne1 : r * sin th ≠ 0)
    (eAN : AN = g * (1 - cos th) / (4 * π * r * sin th))
    (eAS : AS = (-g) * (1 + cos th) / (4 * π * r * sin th)) :
    AN - AS = deriv (fun ph ↦ g * ph / (2 * π)) ph / (r * sin th) := by
  subst eAS eAN
  have hder : HasDerivAt (fun ph ↦ g * ph / (2 * π)) _ ph :=
    ((hasDerivAt_id' _).const_mul g).div_const (2 * π)
  rw [hder.deriv]
  ring

end WuYangPotentialsOfAMagnetic
